import Mathlib

/-!
# Random fixed point of the O(m) model with frozen disorder

An mc-component φ⁴ model with Gaussian frozen disorder in its transition temperature is renormalised with replicas in 4−ep dimensions; l is the logarithm of the length rescaling. The scaled quartic coupling u and scaled disorder variance Dl obey the given one-loop flow du/dl = u[ep − (mc+8)u/3 + 4Dl], dDl/dl = Dl[ep − 2(mc+2)u/3 + 8Dl/3]; ufp, Dfp are their random fixed-point values.

For mc = 1, yy = 3u−4Dl; fu and fD are the given two-loop rates d(ln u)/dl and d(ln Dl)/dl, and eta2 is the anomalous dimension, entering both as −sg·eta2.

In four dimensions, with K = 1/(8π²) and L = ln(cutoff/p) at momentum p, the bubble integral divided by K is I = L+cc. The propagator at distance s is G = 1/(4π²s²); bb is defined by the term −bb·K²p²L/4 in the Fourier transform of G³.
-/

open Real

namespace RandomFixedPointOfTheO

/-- The one-loop correlation length exponent at the pure fixed point, ν = 1/[2 − (mc+2)ep/(mc+8)], has derivative (mc+2)/[4(mc+8)] with respect to ep at ep = 0. -/
theorem pure_correlation_exponent_slope (mc : ℝ) (hmc : 0 < mc) (hne : 2 - (mc + 2) * 0 / (mc + 8) ≠ 0) :
    deriv (fun ep ↦ 1 / (2 - (mc + 2) * ep / (mc + 8))) 0 = (mc + 2) / (4 * (mc + 8)) := by
  have hder : HasDerivAt (fun ep ↦ 1 / (2 - (mc + 2) * ep / (mc + 8))) _ 0 :=
    (hasDerivAt_const _ 1).fun_div ((((hasDerivAt_id' _).const_mul (mc + 2)).div_const (mc + 8)).const_sub 2) (by positivity)
  rw [hder.deriv]
  field_simp
  ring

/-- For mc ≠ 1, the couplings ufp = 3ep/[4(mc−1)] and Dfp = 3(4−mc)ep/[16(mc−1)] satisfy (mc+8)ufp − 12Dfp = 3ep, the condition for the bracket in the one-loop flow of the quartic coupling to vanish. -/
theorem random_fixed_point_satisfies_quartic_condition (ep mc Dfp ufp : ℝ) (hep : 0 < ep) (hmc : 0 < mc) (hne : 16 * (mc - 1) ≠ 0)
    (hne1 : 4 * (mc - 1) ≠ 0) (eDfp : Dfp = 3 * (4 - mc) * ep / (16 * (mc - 1)))
    (eufp : ufp = 3 * ep / (4 * (mc - 1))) :
    (mc + 8) * ufp - 12 * Dfp = 3 * ep := by
  subst eufp eDfp
  grind

/-- For mc ≠ 1, the couplings ufp = 3ep/[4(mc−1)] and Dfp = 3(4−mc)ep/[16(mc−1)] satisfy 2(mc+2)ufp − 8Dfp = 3ep, the condition for the bracket in the one-loop flow of the disorder variance to vanish. -/
theorem random_fixed_point_satisfies_disorder_condition (ep mc Dfp ufp : ℝ) (hep : 0 < ep) (hmc : 0 < mc) (hne : 16 * (mc - 1) ≠ 0)
    (hne1 : 4 * (mc - 1) ≠ 0) (eDfp : Dfp = 3 * (4 - mc) * ep / (16 * (mc - 1)))
    (eufp : ufp = 3 * ep / (4 * (mc - 1))) :
    2 * (mc + 2) * ufp - 8 * Dfp = 3 * ep := by
  subst eufp eDfp
  grind

/-- With the bubble I = L + cc, the two-loop expression I² − L²/2 has derivative I + cc with respect to L. -/
theorem two_loop_logarithms_derivative (L cc : ℝ) (hL : 0 < L) (hcc : 0 < cc) :
    deriv (fun L ↦ (L + cc) ^ 2 - L ^ 2 / 2) L = L + cc + cc := by
  have hder : HasDerivAt (fun L ↦ (L + cc) ^ 2 - L ^ 2 / 2) _ L :=
    (((hasDerivAt_id' _).add_const cc).fun_pow 2).fun_sub (((hasDerivAt_id' _).fun_pow 2).div_const 2)
  rw [hder.deriv]
  ring

/-- The radial integrand of (1/8)∫d⁴x x²G³ per unit of ln s, namely (1/8)·2π²s⁶G³, equals K²/4 at every distance s > 0. -/
theorem self_energy_integrand_per_log_distance (s : ℝ) (hs : 0 < s) :
    1 / 8 * 2 * π ^ 2 * s ^ 6 / (4 * π ^ 2 * s ^ 2) ^ 3 = (1 / (8 * π ^ 2)) ^ 2 / 4 := by
  field_simp
  ring

/-- For mc = 1, the one-loop terms in yy cancel from 3fD − 2fu, the flow rate of ln(Dl³/u²). What remains is ep − cc(12u² − 16u·Dl + 8Dl²) − sg·eta2. -/
theorem one_loop_terms_cancel_in_combined_flow (u Dl ep cc bb sg eta2 yy fD fu : ℝ) (hu : 0 < u) (hDl : 0 < Dl) (hep : 0 < ep)
    (hcc : 0 < cc) (hbb : 0 < bb) (hsg : 0 < sg)
    (eeta2 : eta2 = bb * (u ^ 2 - 2 * u * Dl + 2 * Dl ^ 2 / 3) / 6)
    (eyy : yy = 3 * u - 4 * Dl)
    (efD : fD = ep - 2 * yy / 3 + cc * (4 * u ^ 2 - 16 * u * Dl + 88 * Dl ^ 2 / 9) - sg * eta2)
    (efu : fu = ep - yy + cc * (12 * u ^ 2 - 32 * u * Dl + 56 * Dl ^ 2 / 3) - sg * eta2) :
    3 * fD - 2 * fu = ep - cc * (12 * u ^ 2 - 16 * u * Dl + 8 * Dl ^ 2) - sg * eta2 := by
  subst efu efD eyy eeta2
  ring

/-- For mc = 1 and ep = 0, the one-loop flow gives yy = 3u − 4Dl the rate of change 3·du/dl − 4·dDl/dl = −(3u − 8Dl/3)·yy. -/
theorem one_loop_flow_of_degenerate_combination (u Dl yy : ℝ) (hu : 0 < u) (hDl : 0 < Dl) (eyy : yy = 3 * u - 4 * Dl) :
    3 * (u * (0 - (1 + 8) * u / 3 + 4 * Dl)) - 4 * (Dl * (0 - 2 * (1 + 2) * u / 3 + 8 * Dl / 3)) = (-(3 * u - 8 * Dl / 3)) * yy := by
  subst eyy
  ring

/-- With bb = 1, the anomalous dimension bb(u² − 2u·Dl + 2Dl²/3)/6 equals −ep/106 when the leading-order fixed-point values for mc = 1, u = 2√(6ep/53) and Dl = (3/2)√(6ep/53), are inserted. -/
theorem anomalous_dimension_at_one_component_fixed_point (ep : ℝ) (hep : 0 < ep) :
    1 * ((2 * √(6 * ep / 53)) ^ 2 - 2 * (2 * √(6 * ep / 53)) * (3 / 2 * √(6 * ep / 53)) + 2 * (3 / 2 * √(6 * ep / 53)) ^ 2 / 3) / 6 = (-ep) / 106 := by
  field_simp
  rw [Real.sq_sqrt (by positivity)]
  ring

end RandomFixedPointOfTheO
